import Mathlib

/-!
# Lens profile for a uniform sheath field in a plasma reactor

A plasma gap of uniform height g lies below a lens recessed into the upper of two perfectly conducting electrodes. The lens has depth hc at the centre and hp at radius r, and its filling has relative permittivity er. The sheaths act as vacuum capacitors of total width S, the same at every radius. D is the vacuum permittivity ep times the uniform sheath field, mu the vacuum permeability and w the angular frequency.

The slope of the lens is gentle, the total height is much smaller than the electrode radius and the wavelength, and the magnetic field is the same at every height. The voltage across the plasma bulk and the thickness of the wall between plasma and lens are neglected. The voltage between the electrodes is then D/ep · (S + hp/er). The lens profile considered is hp = (g + hc) · exp(−er·w²·mu·ep·r²/4) − g.
-/

open Real

namespace LensProfileForAUniformSheath

/-- For the lens profile hp, the voltage between the electrodes has the radial derivative −w²·mu·D·r·(g + hp)/2, as Faraday's law requires for a uniform sheath field. -/
theorem voltage_gradient_of_lens_profile (r w D ep mu er g hc S hp : ℝ) (hr : 0 < r) (hw : 0 < w) (hD : 0 < D) (hep : 0 < ep)
    (hmu : 0 < mu) (her : 0 < er) (hg : 0 < g) (hhc : 0 < hc) (hS : 0 < S)
    (ehp : hp = (g + hc) * exp ((-er) * w ^ 2 * mu * ep * r ^ 2 / 4) - g) :
    deriv (fun r ↦ D / ep * (S + ((g + hc) * exp ((-er) * w ^ 2 * mu * ep * r ^ 2 / 4) - g) / er)) r = (-w ^ 2) * mu * D * r * (g + hp) / 2 := by
  subst ehp
  have hder : HasDerivAt (fun r ↦ D / ep * (S + ((g + hc) * exp ((-er) * w ^ 2 * mu * ep * r ^ 2 / 4) - g) / er)) _ r :=
    ((((((((hasDerivAt_id' _).fun_pow 2).const_mul ((-er) * w ^ 2 * mu * ep)).div_const 4).exp.const_mul (g + hc)).sub_const g).div_const er).const_add S).const_mul (D / ep)
  rw [hder.deriv]
  field_simp
  ring

/-- At zero radius, the lens profile gives the centre depth hc. -/
theorem lens_profile_at_centre (w ep mu er g hc : ℝ) (hw : 0 < w) (hep : 0 < ep) (hmu : 0 < mu) (her : 0 < er)
    (hg : 0 < g) (hhc : 0 < hc) :
    (g + hc) * exp ((-er) * w ^ 2 * mu * ep * 0 ^ 2 / 4) - g = hc := by
  norm_num

end LensProfileForAUniformSheath
